import Mathlib

/-!
# Stabiliser depletion over a porous die

A dissolved stabiliser diffuses in steady state through a stagnant layer of thickness d to a die with open pores. Wetted surfaces consume it at k times the local concentration per unit true area. D is the diffusion coefficient, Cb the bulk concentration, y the height above the pore mouths, and m1 the true wetted area divided by the projected area. With the pore liquid taken as well mixed, Csol is the concentration at the die and Jsym the flux towards it per unit projected area.

For diffusion inside a cylindrical pore, r is its radius, H its depth, z the depth below the mouth, and q = √(2k/(D r)). The concentration is uniform over each cross-section and is given relative to its mouth value. Psym is the flux into the mouth divided by k times the mouth concentration.
-/

open Real

namespace StabiliserDepletionOverAPorousDie

/-- For the linear concentration profile in the stagnant layer, the diffusive flux towards the die equals the consumption per unit projected area when the concentration at the die is Cb / (1 + m1 k d / D). -/
theorem diffusive_supply_eq_surface_consumption (D k m1 d Cb y Csol : ℝ) (hD : 0 < D) (hk : 0 < k) (hm1 : 0 < m1) (hd : 0 < d)
    (hCb : 0 < Cb) (hy : 0 < y) (eCsol : Csol = Cb / (1 + m1 * k * d / D)) :
    D * deriv (fun y ↦ Cb / (1 + m1 * k * d / D) + (Cb - Cb / (1 + m1 * k * d / D)) * y / d) y = m1 * k * Csol := by
  subst eCsol
  have hder : HasDerivAt (fun y ↦ Cb / (1 + m1 * k * d / D) + (Cb - Cb / (1 + m1 * k * d / D)) * y / d) _ y :=
    (((hasDerivAt_id' _).const_mul (Cb - Cb / (1 + m1 * k * d / D))).div_const d).const_add (Cb / (1 + m1 * k * d / D))
  rw [hder.deriv]
  field_simp
  ring

/-- The bulk concentration divided by the flux is the sum of the transport resistance d / D and the consumption resistance 1 / (m1 k). -/
theorem total_resistance_eq_transport_add_consumption (D k m1 d Cb Jsym : ℝ) (hD : 0 < D) (hk : 0 < k) (hm1 : 0 < m1) (hd : 0 < d)
    (hCb : 0 < Cb) (eJsym : Jsym = m1 * k * Cb / (1 + m1 * k * d / D)) :
    Cb / Jsym = d / D + 1 / (m1 * k) := by
  subst eJsym
  field_simp
  ring

/-- The derivative of the consumption per unit projected area with respect to the area factor m1 is k Cb / (1 + m1 k d / D)². -/
theorem deriv_consumption_wrt_area_factor (D k m1 d Cb : ℝ) (hD : 0 < D) (hk : 0 < k) (hm1 : 0 < m1) (hd : 0 < d) (hCb : 0 < Cb) :
    deriv (fun m1 ↦ m1 * k * Cb / (1 + m1 * k * d / D)) m1 = k * Cb / (1 + m1 * k * d / D) ^ 2 := by
  have hder : HasDerivAt (fun m1 ↦ m1 * k * Cb / (1 + m1 * k * d / D)) _ m1 :=
    (((hasDerivAt_id' _).mul_const k).mul_const Cb).fun_div (((((hasDerivAt_id' _).mul_const k).mul_const d).div_const D).const_add 1) (by positivity)
  rw [hder.deriv]
  ring

/-- At the pore floor, the downward decrease of the cosh–sinh concentration profile per unit depth equals q² r / 2 times the concentration there. -/
theorem pore_profile_satisfies_floor_condition (r H q : ℝ) (hr : 0 < r) (hH : 0 < H) (hq : 0 < q) :
    -deriv (fun z ↦ (cosh (q * (H - z)) + q * r / 2 * sinh (q * (H - z))) / (cosh (q * H) + q * r / 2 * sinh (q * H))) H = q ^ 2 * r / 2 * ((cosh (q * (H - H)) + q * r / 2 * sinh (q * (H - H))) / (cosh (q * H) + q * r / 2 * sinh (q * H))) := by
  have hder : HasDerivAt (fun z ↦ (cosh (q * (H - z)) + q * r / 2 * sinh (q * (H - z))) / (cosh (q * H) + q * r / 2 * sinh (q * H))) _ H :=
    ((((hasDerivAt_id' _).const_sub H).const_mul q).cosh.fun_add ((((hasDerivAt_id' _).const_sub H).const_mul q).sinh.const_mul (q * r / 2))).div_const (cosh (q * H) + q * r / 2 * sinh (q * H))
  rw [hder.deriv]
  simp
  ring

/-- The slope of the cosh–sinh concentration profile at the pore mouth gives the scaled flux into the pore as (1 + (2 / (q r)) tanh(q H)) / (1 + (q r / 2) tanh(q H)). -/
theorem pore_mouth_flux_from_profile (r H q Psym : ℝ) (hr : 0 < r) (hH : 0 < H) (hq : 0 < q)
    (ePsym : Psym = (1 + 2 / (q * r) * tanh (q * H)) / (1 + q * r / 2 * tanh (q * H))) :
    (-2) / (q ^ 2 * r) * deriv (fun z ↦ (cosh (q * (H - z)) + q * r / 2 * sinh (q * (H - z))) / (cosh (q * H) + q * r / 2 * sinh (q * H))) 0 = Psym := by
  subst ePsym
  have hder : HasDerivAt (fun z ↦ (cosh (q * (H - z)) + q * r / 2 * sinh (q * (H - z))) / (cosh (q * H) + q * r / 2 * sinh (q * H))) _ 0 :=
    ((((hasDerivAt_id' _).const_sub H).const_mul q).cosh.fun_add ((((hasDerivAt_id' _).const_sub H).const_mul q).sinh.const_mul (q * r / 2))).div_const (cosh (q * H) + q * r / 2 * sinh (q * H))
  rw [hder.deriv]
  simp only [Real.sinh_eq, Real.cosh_eq, Real.tanh_eq_sinh_div_cosh]
  field_simp
  ring

end StabiliserDepletionOverAPorousDie
